import Mathlib

/-!
# Image dipole and probe field above a dielectric substrate

Vacuum fills z > 0 above a flat, homogeneous, nonmagnetic substrate of relative permittivity ep, here real and positive. An adsorbate is a point dipole (px, py, pz) at (0, 0, dd). Quasi-statically, the substrate adds an image dipole bet·(−px, −py, pz) at (0, 0, −dd), where bet = (ep − 1)/(ep + 1). Potentials at (x, y, z) are multiplied by 4πε₀.

The probe is an evanescent p-polarized wave with lateral wave number q along x and decay constants kap in vacuum and km in the substrate, all real and positive. Hy is its magnetic field at height zp, divided by the incident amplitude at the surface; rp is its reflection coefficient. Derivatives are with respect to zp. By the Ampère–Maxwell law, the normal-to-parallel electric field ratio has modulus |q·Hy/(dHy/dzp)|. The quasi-static limit sets kap = km = q.
-/

open Real

namespace ImageDipoleAndProbeFieldAbove

/-- On the surface z = 0, the potential of the dipole plus that of its image equals 2/(ep + 1) times the potential of the bare dipole. -/
theorem dipole_plus_image_potential_on_surface (x y px py pz dd ep : ℝ) (hdd : 0 < dd) (hep : 0 < ep)
    (hne : (√(x ^ 2 + y ^ 2 + (0 - dd) ^ 2)) ^ 3 ≠ 0)
    (hne1 : (√(x ^ 2 + y ^ 2 + (0 + dd) ^ 2)) ^ 3 ≠ 0) :
    (px * x + py * y + pz * (0 - dd)) / (√(x ^ 2 + y ^ 2 + (0 - dd) ^ 2)) ^ 3 + (ep - 1) / (ep + 1) * ((-px) * x - py * y + pz * (0 + dd)) / (√(x ^ 2 + y ^ 2 + (0 + dd) ^ 2)) ^ 3 = 2 / (ep + 1) * (px * x + py * y + pz * (0 - dd)) / (√(x ^ 2 + y ^ 2 + (0 - dd) ^ 2)) ^ 3 := by
  grind

/-- At zero height, the dipole and its image together have the potential of a single dipole at the origin. Its parallel components are 2/(ep + 1) times the bare ones, and its normal component is 2·ep/(ep + 1) times the bare one. -/
theorem total_moment_at_zero_height (x y z px py pz ep : ℝ) (hep : 0 < ep) (hne : (√(x ^ 2 + y ^ 2 + (z - 0) ^ 2)) ^ 3 ≠ 0)
    (hne1 : (√(x ^ 2 + y ^ 2 + (z + 0) ^ 2)) ^ 3 ≠ 0)
    (hne2 : (√(x ^ 2 + y ^ 2 + z ^ 2)) ^ 3 ≠ 0) :
    (px * x + py * y + pz * (z - 0)) / (√(x ^ 2 + y ^ 2 + (z - 0) ^ 2)) ^ 3 + (ep - 1) / (ep + 1) * ((-px) * x - py * y + pz * (z + 0)) / (√(x ^ 2 + y ^ 2 + (z + 0) ^ 2)) ^ 3 = (2 / (ep + 1) * (px * x + py * y) + 2 * ep / (ep + 1) * pz * z) / (√(x ^ 2 + y ^ 2 + z ^ 2)) ^ 3 := by
  field_simp
  ring

/-- With rp = (ep·kap − km)/(ep·kap + km), the incident and reflected magnetic fields at height zp sum to 2(ep·kap·cosh(kap·zp) + km·sinh(kap·zp))/(ep·kap + km). -/
theorem magnetic_profile_hyperbolic_form (ep zp kap km rp Hy : ℝ) (hep : 0 < ep) (hzp : 0 < zp) (hkap : 0 < kap) (hkm : 0 < km)
    (erp : rp = (ep * kap - km) / (ep * kap + km))
    (eHy : Hy = exp (kap * zp) + rp * exp ((-kap) * zp)) :
    Hy = 2 * (ep * kap * cosh (kap * zp) + km * sinh (kap * zp)) / (ep * kap + km) := by
  subst eHy erp
  simp only [Real.sinh_eq, Real.cosh_eq, Real.tanh_eq_sinh_div_cosh]
  field_simp
  ring

/-- The derivative of the incident plus reflected magnetic field with respect to the height zp is 2·kap·(km·cosh(kap·zp) + ep·kap·sinh(kap·zp))/(ep·kap + km). -/
theorem magnetic_profile_slope_hyperbolic_form (ep zp kap km : ℝ) (hep : 0 < ep) (hzp : 0 < zp) (hkap : 0 < kap) (hkm : 0 < km) :
    deriv (fun zp ↦ exp (kap * zp) + (ep * kap - km) / (ep * kap + km) * exp ((-kap) * zp)) zp = 2 * kap * (km * cosh (kap * zp) + ep * kap * sinh (kap * zp)) / (ep * kap + km) := by
  have hder : HasDerivAt (fun zp ↦ exp (kap * zp) + (ep * kap - km) / (ep * kap + km) * exp ((-kap) * zp)) _ zp :=
    ((hasDerivAt_id' _).const_mul kap).exp.fun_add (((hasDerivAt_id' _).const_mul (-kap)).exp.const_mul ((ep * kap - km) / (ep * kap + km)))
  rw [hder.deriv]
  simp only [Real.sinh_eq, Real.cosh_eq, Real.tanh_eq_sinh_div_cosh]
  field_simp
  ring

/-- Where its derivative with respect to height is nonzero, the magnetic field divided by that derivative equals (ep·kap + km·tanh(kap·zp))/(kap·(km + ep·kap·tanh(kap·zp))). -/
theorem magnetic_profile_to_slope_ratio (ep zp kap km rp Hy : ℝ) (hep : 0 < ep) (hzp : 0 < zp) (hkap : 0 < kap) (hkm : 0 < km)
    (hne : deriv (fun zp ↦ exp (kap * zp) + (ep * kap - km) / (ep * kap + km) * exp ((-kap) * zp)) zp ≠ 0)
    (erp : rp = (ep * kap - km) / (ep * kap + km))
    (eHy : Hy = exp (kap * zp) + rp * exp ((-kap) * zp)) :
    Hy / deriv (fun zp ↦ exp (kap * zp) + (ep * kap - km) / (ep * kap + km) * exp ((-kap) * zp)) zp = (ep * kap + km * tanh (kap * zp)) / (kap * (km + ep * kap * tanh (kap * zp))) := by
  subst eHy erp
  have hder : HasDerivAt (fun zp ↦ exp (kap * zp) + (ep * kap - km) / (ep * kap + km) * exp ((-kap) * zp)) _ zp :=
    ((hasDerivAt_id' _).const_mul kap).exp.fun_add (((hasDerivAt_id' _).const_mul (-kap)).exp.const_mul ((ep * kap - km) / (ep * kap + km)))
  rw [hder.deriv]
  simp only [Real.sinh_eq, Real.cosh_eq, Real.tanh_eq_sinh_div_cosh]
  field_simp
  ring

/-- With both decay constants equal to q, the p-polarized reflection coefficient equals the image factor bet = (ep − 1)/(ep + 1). -/
theorem quasistatic_reflection_coefficient_eq_image_factor (ep q bet : ℝ) (hep : 0 < ep) (hq : 0 < q) (ebet : bet = (ep - 1) / (ep + 1)) :
    (ep * q - q) / (ep * q + q) = bet := by
  subst ebet
  field_simp

/-- With both decay constants equal to q, q times the magnetic field divided by its derivative with respect to height equals (ep + tanh(q·zp))/(1 + ep·tanh(q·zp)), provided that derivative is nonzero. -/
theorem quasistatic_field_ratio_at_finite_height (ep q zp : ℝ) (hep : 0 < ep) (hq : 0 < q) (hzp : 0 < zp)
    (hne : deriv (fun zp ↦ exp (q * zp) + (ep * q - q) / (ep * q + q) * exp ((-q) * zp)) zp ≠ 0) :
    q * (exp (q * zp) + (ep * q - q) / (ep * q + q) * exp ((-q) * zp)) / deriv (fun zp ↦ exp (q * zp) + (ep * q - q) / (ep * q + q) * exp ((-q) * zp)) zp = (ep + tanh (q * zp)) / (1 + ep * tanh (q * zp)) := by
  have hder : HasDerivAt (fun zp ↦ exp (q * zp) + (ep * q - q) / (ep * q + q) * exp ((-q) * zp)) _ zp :=
    ((hasDerivAt_id' _).const_mul q).exp.fun_add (((hasDerivAt_id' _).const_mul (-q)).exp.const_mul ((ep * q - q) / (ep * q + q)))
  rw [hder.deriv]
  simp only [Real.sinh_eq, Real.cosh_eq, Real.tanh_eq_sinh_div_cosh]
  field_simp
  ring

end ImageDipoleAndProbeFieldAbove
